import Mathlib

/-!
# Cubic crystal with energy quadratic in a strain measure: hydrostatic and [100] loading

The energy of a cubic crystal is taken as quadratic in the strain (λ^(2m) − 1)/(2m), where λ is the ratio of current to original length; for m = 0 the strain is ln λ. Energies are per unit original volume.

Under hydrostatic load, x = ln(V₀/V), with V the volume and V₀ its value at zero load. The pressure, positive in compression and divided by the zero-load bulk modulus, is taken as 3/(2m) · (exp((1 − 2m/3)x) − exp((1 − 4m/3)x)) for m ≠ 0.

Under load along [100] with free sides, e1 is the axial strain, s the axial length ratio, and a and b are the zero-load elastic constants C₁₁ and C₁₂, both assumed positive. The two lateral strains are equal, each −b·e1/(a + b).
-/

open Real

namespace CubicCrystalWithEnergyQuadraticIn

/-- For m = −1 (Eulerian strain), the pressure divided by the zero-load bulk modulus is 3/2 · (exp(7x/3) − exp(5x/3)). -/
theorem pressure_for_eulerian_strain (x : ℝ) :
    3 / (2 * (-1)) * (exp ((1 - 2 * (-1) / 3) * x) - exp ((1 - 4 * (-1) / 3) * x)) = 3 / 2 * (exp (7 * x / 3) - exp (5 * x / 3)) := by
  ring

/-- For m = 1 (Lagrangian strain), the pressure divided by the zero-load bulk modulus is 3 sinh(x/3). -/
theorem pressure_for_lagrangian_strain (x : ℝ) :
    3 / (2 * 1) * (exp ((1 - 2 * 1 / 3) * x) - exp ((1 - 4 * 1 / 3) * x)) = 3 * sinh (x / 3) := by
  simp only [Real.sinh_eq, Real.cosh_eq, Real.tanh_eq_sinh_div_cosh]
  field_simp
  ring

/-- With both lateral strains equal to −b·e1/(a + b), the energy of the crystal is Y·e1²/2, where Y = a − 2b²/(a + b). -/
theorem uniaxial_energy_with_free_sides (a b e1 : ℝ) (ha : 0 < a) (hb : 0 < b) :
    a * (e1 ^ 2 + 2 * ((-b) * e1 / (a + b)) ^ 2) / 2 + b * (2 * e1 * ((-b) * e1 / (a + b)) + ((-b) * e1 / (a + b)) ^ 2) = (a - 2 * b ^ 2 / (a + b)) * e1 ^ 2 / 2 := by
  field_simp
  ring

/-- For the logarithmic axial strain ln s, the energy divided by Y = a − 2b²/(a + b) is (ln s)²/2. Its derivative with respect to s, the nominal axial stress divided by Y, is (ln s)/s. -/
theorem deriv_uniaxial_energy_logarithmic_strain (s : ℝ) (hs : 0 < s) :
    deriv (fun s ↦ (log s) ^ 2 / 2) s = log s / s := by
  have hder : HasDerivAt (fun s ↦ (log s) ^ 2 / 2) _ s :=
    (((hasDerivAt_id' _).log (by positivity)).fun_pow 2).div_const 2
  rw [hder.deriv]
  ring

end CubicCrystalWithEnergyQuadraticIn
